import Mathlib

/-!
# Effective shielding temperature of a bi-Maxwellian plasma

A negatively charged plane sheet stands in a plasma of fixed, singly charged hydrogen ions and collisionless electrons. Far from the sheet the electrons have total density n₀ and consist of two Maxwellians at rest: a fraction a at the cold temperature b and a fraction 1 − a at the hot temperature d, both in energy units. The variable u is eφ, the elementary charge e > 0 times the electric potential φ, which vanishes far away; around the sheet u is negative. Each population's density follows a Boltzmann factor, exp(u / b) or exp(u / d). The symbol dens is the total electron density divided by n₀. Ts is the effective temperature for Debye shielding, the harmonic mean of b and d weighted by a and 1 − a.
-/

open Real

namespace EffectiveShieldingTemperatureOfABi

/-- The derivative of the relative electron density with respect to u, taken at zero potential, is the reciprocal of the effective temperature Ts. -/
theorem density_slope_at_zero_potential_eq_inv_effective_temperature (a b d Ts : ℝ) (ha : 0 < a) (hb : 0 < b) (hd : 0 < d) (hne : a / b + (1 - a) / d ≠ 0)
    (hne1 : Ts ≠ 0) (eTs : Ts = 1 / (a / b + (1 - a) / d)) :
    deriv (fun u ↦ a * exp (u / b) + (1 - a) * exp (u / d)) 0 = 1 / Ts := by
  subst eTs
  have hder : HasDerivAt (fun u ↦ a * exp (u / b) + (1 - a) * exp (u / d)) _ 0 :=
    (((hasDerivAt_id' _).div_const b).exp.const_mul a).fun_add (((hasDerivAt_id' _).div_const d).exp.const_mul (1 - a))
  rw [hder.deriv]
  simp
  ring

/-- For the Boltzmann expressions continued to positive u, the derivative of the electron pressure divided by n₀ with respect to u equals the relative electron density dens. -/
theorem pressure_derivative_eq_density_of_pos (a b d u dens : ℝ) (ha : 0 < a) (hb : 0 < b) (hd : 0 < d) (hu : 0 < u)
    (edens : dens = a * exp (u / b) + (1 - a) * exp (u / d)) :
    deriv (fun u ↦ a * b * exp (u / b) + (1 - a) * d * exp (u / d)) u = dens := by
  subst edens
  have hder : HasDerivAt (fun u ↦ a * b * exp (u / b) + (1 - a) * d * exp (u / d)) _ u :=
    (((hasDerivAt_id' _).div_const b).exp.const_mul (a * b)).fun_add (((hasDerivAt_id' _).div_const d).exp.const_mul ((1 - a) * d))
  rw [hder.deriv]
  field_simp

/-- The ratio of the mean-energy temperature far from the sheet, a * b + (1 - a) * d, to the effective temperature Ts equals one plus a term proportional to the squared difference of the hot and cold temperatures. -/
theorem mean_energy_temperature_div_effective_temperature (a b d Ts : ℝ) (ha : 0 < a) (hb : 0 < b) (hd : 0 < d) (hne : a / b + (1 - a) / d ≠ 0)
    (hne1 : Ts ≠ 0) (eTs : Ts = 1 / (a / b + (1 - a) / d)) :
    (a * b + (1 - a) * d) / Ts = 1 + a * (1 - a) * (d - b) ^ 2 / (b * d) := by
  subst eTs
  field_simp
  ring

end EffectiveShieldingTemperatureOfABi
